import Mathlib

/-!
# Einstein–Hopf drag on a polarizable particle in blackbody radiation

An isotropic point electric dipole with linear polarizability α(ω) moves slowly through isotropic, unpolarized radiation. In its rest frame, a plane wave of amplitude E₀ exerts the mean force (ω/c)·Im α·E₀²/2. Adding mutually incoherent waves gives, to first order in the velocity v, the force −(v/c)∫σ[ρ − (ω/3)dρ/dω]dω, where σ is the extinction cross section and the bracket is the Einstein–Hopf combination. These force expressions are taken as given. The spectral energy density is ρ = ħω³n/(π²c³), with occupation per mode n = 1/(exp(ħω/k_BT) − 1) for blackbody radiation at temperature T and n = 1/2 for the zero-point field.

In the theorems, w is the angular frequency ω, cc the speed of light c, ep the vacuum permittivity ε₀, ai the imaginary part Im α(ω), E0 the electric field amplitude E₀, hb the reduced Planck constant ħ, and th the thermal energy k_BT.
-/

open Real

namespace EinsteinHopfDragOnAPolarizable

/-- The mean force (ω/c)·Im α·E₀²/2 of a plane wave on the dipole equals σI/c, with extinction cross section σ = ω·Im α/(ε₀c) and intensity I = ε₀cE₀²/2. -/
theorem plane_wave_force_eq_cross_section_mul_intensity_div_c (w cc ep ai E0 : ℝ) (hw : 0 < w) (hcc : 0 < cc) (hep : 0 < ep) (hai : 0 < ai)
    (hE0 : 0 < E0) :
    w / cc * ai * E0 ^ 2 / 2 = w * ai / (ep * cc) * (ep * cc * E0 ^ 2 / 2) / cc := by
  field_simp

/-- For the Planck spectrum, the Einstein–Hopf combination ρ − (ω/3)dρ/dω equals −ħω⁴/(3π²c³) times the slope dn/dω of the occupation n = 1/(exp(ħω/k_BT) − 1). -/
theorem planck_einstein_hopf_combination_eq_occupation_slope (w hb cc th : ℝ) (hw : 0 < w) (hhb : 0 < hb) (hcc : 0 < cc) (hth : 0 < th)
    (hne : π ^ 2 * cc ^ 3 * (exp (hb * w / th) - 1) ≠ 0) (hne1 : exp (hb * w / th) - 1 ≠ 0) :
    hb * w ^ 3 / (π ^ 2 * cc ^ 3 * (exp (hb * w / th) - 1)) - w / 3 * deriv (fun w ↦ hb * w ^ 3 / (π ^ 2 * cc ^ 3 * (exp (hb * w / th) - 1))) w = (-hb) * w ^ 4 / (3 * π ^ 2 * cc ^ 3) * deriv (fun w ↦ 1 / (exp (hb * w / th) - 1)) w := by
  have hder1 : HasDerivAt (fun w ↦ hb * w ^ 3 / (π ^ 2 * cc ^ 3 * (exp (hb * w / th) - 1))) _ w :=
    (((hasDerivAt_id' _).fun_pow 3).const_mul hb).fun_div (((((hasDerivAt_id' _).const_mul hb).div_const th).exp.sub_const 1).const_mul (π ^ 2 * cc ^ 3)) hne
  have hder2 : HasDerivAt (fun w ↦ 1 / (exp (hb * w / th) - 1)) _ w :=
    (hasDerivAt_const _ 1).fun_div ((((hasDerivAt_id' _).const_mul hb).div_const th).exp.sub_const 1) hne1
  rw [hder1.deriv, hder2.deriv]
  field_simp
  ring

/-- The zero-point spectrum ρ = ħω³/(2π²c³) satisfies (ω/3)dρ/dω = ρ, so its Einstein–Hopf combination vanishes at every positive frequency. -/
theorem zero_point_einstein_hopf_combination_vanishes (w hb cc : ℝ) (hw : 0 < w) (hhb : 0 < hb) (hcc : 0 < cc) :
    w / 3 * deriv (fun w ↦ hb * w ^ 3 / (2 * π ^ 2 * cc ^ 3)) w = hb * w ^ 3 / (2 * π ^ 2 * cc ^ 3) := by
  have hder : HasDerivAt (fun w ↦ hb * w ^ 3 / (2 * π ^ 2 * cc ^ 3)) _ w :=
    (((hasDerivAt_id' _).fun_pow 3).const_mul hb).div_const (2 * π ^ 2 * cc ^ 3)
  rw [hder.deriv]
  ring

end EinsteinHopfDragOnAPolarizable
